import Mathlib

/-!
# Stoner enhancement of the spin response in the Hartree approximation

A paramagnetic metal responds to a static magnetic field that varies in space with wavevector q. The interaction is −(I/4) Σ mᵢ², where mᵢ is the spin-up minus the spin-down density on site i, and is treated in the Hartree approximation.

In the first theorem, c is the bare susceptibility χ₀(q) per spin and per site, J is the interaction strength I, and hf is the applied field as an energy: it lowers spin-up levels and raises spin-down levels by hf.

The second theorem concerns free electrons in three dimensions at zero temperature, with the small-q form χ₀ = N(1 − z) as a premise. Here N is the density of states per spin and per site at the Fermi level, z = q²/(12k_F²) with Fermi wavevector k_F, and J is the dimensionless product I·N.
-/

open Real

namespace StonerEnhancementOfTheSpinResponse

/-- The magnetization m = 2χ₀h/(1 − Iχ₀) satisfies the Hartree feedback equation m = 2χ₀(h + Im/2), where h is the applied field hf and Iχ₀ ≠ 1. -/
theorem enhanced_magnetization_solves_hartree_feedback (c J hf : ℝ) (hc : 0 < c) (hJ : 0 < J) (hhf : 0 < hf) (hne : 1 - J * c ≠ 0) :
    2 * c * (hf + J * (2 * c * hf / (1 - J * c)) / 2) = 2 * c * hf / (1 - J * c) := by
  grind

/-- For χ₀ = N(1 − z) and J = I·N ≠ 1, the Stoner denominator 1 − Iχ₀ equals (1 − J)(1 + (S − 1)z), where S = 1/(1 − J) is the enhancement factor at q = 0. -/
theorem stoner_denominator_factors_at_small_q (J z : ℝ) (hJ : 0 < J) (hz : 0 < z) (hne : 1 - J ≠ 0) :
    1 - J * (1 - z) = (1 - J) * (1 + (1 / (1 - J) - 1) * z) := by
  field_simp
  ring

end StonerEnhancementOfTheSpinResponse
